import Mathlib

/-!
# Mean-field relaxation of the magnetisation near the Curie temperature

A ferromagnet of two-level spins, with exchange in mean field, relaxes by spin flips while its electrons and phonons share a constant temperature T. Close to the Curie temperature T_c, its reduced magnetisation m obeys, to leading order, dm/dt = a·m − b·m³ with a = w·(1 − T/T_c) and b = w/3, where w is a constant rate.

In the first theorem T = T_c, so a = 0; t is the time, q the magnetisation at time zero and mcrit the magnetisation at time t. In the second theorem T lies below T_c; q is the equilibrium magnetisation, for which b = a/q², and u is the deviation m − q, taken as positive.
-/

open Real

namespace MeanFieldRelaxationOfTheMagnetisation

/-- The magnetisation q / √(1 + 2wq²t/3) satisfies the rate equation at the Curie temperature, dm/dt = −w·m³/3, at every time t > 0. -/
theorem power_law_satisfies_cubic_rate_equation_at_curie_temperature (t q w mcrit : ℝ) (ht : 0 < t) (hq : 0 < q) (hw : 0 < w)
    (emcrit : mcrit = q / √(1 + 2 * w * q ^ 2 * t / 3)) :
    deriv (fun t ↦ q / √(1 + 2 * w * q ^ 2 * t / 3)) t = (-w) * mcrit ^ 3 / 3 := by
  subst emcrit
  have hder : HasDerivAt (fun t ↦ q / √(1 + 2 * w * q ^ 2 * t / 3)) _ t :=
    (hasDerivAt_const _ q).fun_div (((((hasDerivAt_id' _).const_mul (2 * w * q ^ 2)).div_const 3).const_add 1).sqrt (by positivity)) (by positivity)
  rw [hder.deriv]
  ring

/-- Below the Curie temperature, the rate of change a·m − b·m³ at a magnetisation q + u above equilibrium equals the linear term −2a·u times the factor 1 + 3u/(2q) + u²/(2q²). -/
theorem relaxation_rate_in_terms_of_deviation_from_equilibrium (a q u : ℝ) (ha : 0 < a) (hq : 0 < q) (hu : 0 < u) :
    a * (q + u) - a / q ^ 2 * (q + u) ^ 3 = (-2) * a * u * (1 + 3 * u / (2 * q) + u ^ 2 / (2 * q ^ 2)) := by
  field_simp
  ring

end MeanFieldRelaxationOfTheMagnetisation
